import Mathlib

/-!
# Virial partition of an exponential repulsion

Two fragments with clamped nuclei at internuclear distance s repel each other with the interaction energy Eexp = A·exp(−b·s), measured from the energy of the separated fragments. Here A is the amplitude, b is the decay constant (an inverse length), and s, A and b are positive. For nonrelativistic electrons with Coulomb interactions, the virial theorem splits an interaction energy U(s) into a kinetic part ΔT = −U − s·dU/ds and a potential part ΔV = 2U + s·dU/ds. These are the changes, relative to the separated fragments, in the electronic kinetic energy and in the total Coulomb energy, nuclear repulsion included. The two virial formulas and the exponential form U = Eexp are taken as premises. The theorems evaluate both parts for this form and differentiate the results with respect to s.
-/

open Real

namespace VirialPartitionOfAnExponentialRepulsion

/-- For the exponential repulsion Eexp = A·exp(−b·s), the kinetic part −Eexp − s·dEexp/ds equals (b·s − 1)·Eexp. -/
theorem kinetic_part_of_exponential_repulsion (s b A Eexp : ℝ) (hs : 0 < s) (hb : 0 < b) (hA : 0 < A)
    (eEexp : Eexp = A * exp ((-b) * s)) :
    (-Eexp) - s * deriv (fun s ↦ A * exp ((-b) * s)) s = (b * s - 1) * Eexp := by
  subst eEexp
  have hder : HasDerivAt (fun s ↦ A * exp ((-b) * s)) _ s :=
    ((hasDerivAt_id' _).const_mul (-b)).exp.const_mul A
  rw [hder.deriv]
  ring

/-- For the exponential repulsion Eexp = A·exp(−b·s), the potential part 2·Eexp + s·dEexp/ds equals (2 − b·s)·Eexp. -/
theorem potential_part_of_exponential_repulsion (s b A Eexp : ℝ) (hs : 0 < s) (hb : 0 < b) (hA : 0 < A)
    (eEexp : Eexp = A * exp ((-b) * s)) :
    2 * Eexp + s * deriv (fun s ↦ A * exp ((-b) * s)) s = (2 - b * s) * Eexp := by
  subst eEexp
  have hder : HasDerivAt (fun s ↦ A * exp ((-b) * s)) _ s :=
    ((hasDerivAt_id' _).const_mul (-b)).exp.const_mul A
  rw [hder.deriv]
  ring

/-- The derivative of the kinetic part (b·s − 1)·A·exp(−b·s) with respect to the internuclear distance s equals b·(2 − b·s)·Eexp. -/
theorem distance_derivative_of_kinetic_part (s b A Eexp : ℝ) (hs : 0 < s) (hb : 0 < b) (hA : 0 < A)
    (eEexp : Eexp = A * exp ((-b) * s)) :
    deriv (fun s ↦ (b * s - 1) * (A * exp ((-b) * s))) s = b * (2 - b * s) * Eexp := by
  subst eEexp
  have hder : HasDerivAt (fun s ↦ (b * s - 1) * (A * exp ((-b) * s))) _ s :=
    (((hasDerivAt_id' _).const_mul b).sub_const 1).fun_mul (((hasDerivAt_id' _).const_mul (-b)).exp.const_mul A)
  rw [hder.deriv]
  ring

/-- The derivative of the potential part (2 − b·s)·A·exp(−b·s) with respect to the internuclear distance s equals b·(b·s − 3)·Eexp. -/
theorem distance_derivative_of_potential_part (s b A Eexp : ℝ) (hs : 0 < s) (hb : 0 < b) (hA : 0 < A)
    (eEexp : Eexp = A * exp ((-b) * s)) :
    deriv (fun s ↦ (2 - b * s) * (A * exp ((-b) * s))) s = b * (b * s - 3) * Eexp := by
  subst eEexp
  have hder : HasDerivAt (fun s ↦ (2 - b * s) * (A * exp ((-b) * s))) _ s :=
    (((hasDerivAt_id' _).const_mul b).const_sub 2).fun_mul (((hasDerivAt_id' _).const_mul (-b)).exp.const_mul A)
  rw [hder.deriv]
  ring

end VirialPartitionOfAnExponentialRepulsion
